import Mathlib

/-!
# Relief and removal rates in polishing a two-class polysilicon film

A polysilicon film with two classes of grains is polished from a flat start. Each class recedes in proportion to its pressure (Preston's law), the area-weighted pressures add up to the applied pressure, and the pressure difference is the pad stiffness times the relief, the height of class 1 minus that of class 2.

Class 1 covers the area fraction g. At the applied pressure the classes have removal rates x1 and x2; kp is pad stiffness divided by applied pressure, tt the time, hsym the relief at tt, and Dsym = g·x2 + (1 − g)·x1.

y1 and y2 are relief readings after a first time and after twice that time, and qs = y2/y1 − 1.

u is the class 2 rate minus the class 1 rate at the applied pressure, r the common removal rate at saturated relief, as1 = (r − u + ws)/2 the class 1 rate inferred from them, and ws = √((r − u)² + 4·g·u·r).
-/

open Real

namespace ReliefAndRemovalRatesInPolishing

/-- The time derivative of the exponential relief curve equals the removal rate of class 2 minus that of class 1, each taken at the pressure its class carries at that relief. -/
theorem relief_growth_eq_removal_rate_difference (x1 x2 kp tt g Dsym hsym : ℝ) (hx1 : 0 < x1) (hx2 : 0 < x2) (hkp : 0 < kp) (htt : 0 < tt)
    (hg : 0 < g) (hne : kp * Dsym ≠ 0) (hne1 : kp * (g * x2 + (1 - g) * x1) ≠ 0)
    (eDsym : Dsym = g * x2 + (1 - g) * x1)
    (ehsym : hsym = (x2 - x1) / (kp * Dsym) * (1 - exp ((-kp) * Dsym * tt))) :
    deriv (fun tt ↦ (x2 - x1) / (kp * (g * x2 + (1 - g) * x1)) * (1 - exp ((-kp) * (g * x2 + (1 - g) * x1) * tt))) tt = x2 * (1 - g * kp * hsym) - x1 * (1 + (1 - g) * kp * hsym) := by
  subst ehsym eDsym
  have hder : HasDerivAt (fun tt ↦ (x2 - x1) / (kp * (g * x2 + (1 - g) * x1)) * (1 - exp ((-kp) * (g * x2 + (1 - g) * x1) * tt))) _ tt :=
    (((hasDerivAt_id' _).const_mul ((-kp) * (g * x2 + (1 - g) * x1))).exp.const_sub 1).const_mul ((x2 - x1) / (kp * (g * x2 + (1 - g) * x1)))
  rw [hder.deriv]
  grind

/-- The saturated relief inferred from the two readings, y1/(1 − qs), has the derivative 1/(1 − qs)² with respect to the second reading at fixed first reading. -/
theorem deriv_saturated_relief_wrt_second_reading (y1 y2 qs : ℝ) (hy1 : 0 < y1) (hy2 : 0 < y2) (hne : 1 - (y2 / y1 - 1) ≠ 0)
    (hne1 : (1 - qs) ^ 2 ≠ 0) (eqs : qs = y2 / y1 - 1) :
    deriv (fun y2 ↦ y1 / (1 - (y2 / y1 - 1))) y2 = 1 / (1 - qs) ^ 2 := by
  subst eqs
  have hder : HasDerivAt (fun y2 ↦ y1 / (1 - (y2 / y1 - 1))) _ y2 :=
    (hasDerivAt_const _ y1).fun_div ((((hasDerivAt_id' _).div_const y1).sub_const 1).const_sub 1) hne
  rw [hder.deriv]
  field_simp
  ring

/-- The saturated relief inferred from the two readings has the derivative −2·qs/(1 − qs)² with respect to the first reading at fixed second reading. -/
theorem deriv_saturated_relief_wrt_first_reading (y1 y2 qs : ℝ) (hy1 : 0 < y1) (hy2 : 0 < y2) (hne : 1 - (y2 / y1 - 1) ≠ 0)
    (hne1 : (1 - qs) ^ 2 ≠ 0) (eqs : qs = y2 / y1 - 1) :
    deriv (fun y1 ↦ y1 / (1 - (y2 / y1 - 1))) y1 = (-2) * qs / (1 - qs) ^ 2 := by
  subst eqs
  have hder : HasDerivAt (fun y1 ↦ y1 / (1 - (y2 / y1 - 1))) _ y1 :=
    (hasDerivAt_id' _).fun_div ((((hasDerivAt_const _ y2).fun_div (hasDerivAt_id' _) (by positivity)).sub_const 1).const_sub 1) hne
  rw [hder.deriv]
  field_simp
  ring

/-- The inferred removal rate of class 1 has the derivative (g·r − as1)/ws with respect to the rate difference u, at fixed area fraction and saturated removal rate. -/
theorem deriv_class_one_rate_wrt_rate_difference (g u r ws as1 : ℝ) (hg : 0 < g) (hu : 0 < u) (hr : 0 < r) (hne : ws ≠ 0)
    (ews : ws = √((r - u) ^ 2 + 4 * g * u * r)) (eas1 : as1 = (r - u + ws) / 2) :
    deriv (fun u ↦ (r - u + √((r - u) ^ 2 + 4 * g * u * r)) / 2) u = (g * r - as1) / ws := by
  subst eas1 ews
  have hder : HasDerivAt (fun u ↦ (r - u + √((r - u) ^ 2 + 4 * g * u * r)) / 2) _ u :=
    (((hasDerivAt_id' _).const_sub r).fun_add (((((hasDerivAt_id' _).const_sub r).fun_pow 2).fun_add (((hasDerivAt_id' _).const_mul (4 * g)).mul_const r)).sqrt (by positivity))).div_const 2
  rw [hder.deriv]
  field_simp
  ring

/-- The inferred removal rate of class 1 has the derivative (as1 + g·u)/ws with respect to the saturated removal rate r, at fixed area fraction and rate difference. -/
theorem deriv_class_one_rate_wrt_saturated_rate (g u r ws as1 : ℝ) (hg : 0 < g) (hu : 0 < u) (hr : 0 < r) (hne : ws ≠ 0)
    (ews : ws = √((r - u) ^ 2 + 4 * g * u * r)) (eas1 : as1 = (r - u + ws) / 2) :
    deriv (fun r ↦ (r - u + √((r - u) ^ 2 + 4 * g * u * r)) / 2) r = (as1 + g * u) / ws := by
  subst eas1 ews
  have hder : HasDerivAt (fun r ↦ (r - u + √((r - u) ^ 2 + 4 * g * u * r)) / 2) _ r :=
    (((hasDerivAt_id' _).sub_const u).fun_add (((((hasDerivAt_id' _).sub_const u).fun_pow 2).fun_add ((hasDerivAt_id' _).const_mul (4 * g * u))).sqrt (by positivity))).div_const 2
  rw [hder.deriv]
  field_simp
  ring

/-- The inferred removal rate of class 1 has the derivative u·r/ws with respect to its area fraction g, at fixed rate difference and saturated removal rate. -/
theorem deriv_class_one_rate_wrt_area_fraction (g u r ws : ℝ) (hg : 0 < g) (hu : 0 < u) (hr : 0 < r) (hne : ws ≠ 0)
    (ews : ws = √((r - u) ^ 2 + 4 * g * u * r)) :
    deriv (fun g ↦ (r - u + √((r - u) ^ 2 + 4 * g * u * r)) / 2) g = u * r / ws := by
  subst ews
  have hder : HasDerivAt (fun g ↦ (r - u + √((r - u) ^ 2 + 4 * g * u * r)) / 2) _ g :=
    (((((((hasDerivAt_id' _).const_mul 4).mul_const u).mul_const r).const_add ((r - u) ^ 2)).sqrt (by positivity)).const_add (r - u)).div_const 2
  rw [hder.deriv]
  ring

/-- The inferred removal rate of class 2, as1 + u, has the derivative (as1 + u − (1 − g)·r)/ws with respect to the rate difference u, at fixed area fraction and saturated removal rate. -/
theorem deriv_class_two_rate_wrt_rate_difference (g u r ws as1 : ℝ) (hg : 0 < g) (hu : 0 < u) (hr : 0 < r) (hne : ws ≠ 0)
    (ews : ws = √((r - u) ^ 2 + 4 * g * u * r)) (eas1 : as1 = (r - u + ws) / 2) :
    deriv (fun u ↦ (r - u + √((r - u) ^ 2 + 4 * g * u * r)) / 2 + u) u = (as1 + u - (1 - g) * r) / ws := by
  subst eas1 ews
  have hder : HasDerivAt (fun u ↦ (r - u + √((r - u) ^ 2 + 4 * g * u * r)) / 2 + u) _ u :=
    ((((hasDerivAt_id' _).const_sub r).fun_add (((((hasDerivAt_id' _).const_sub r).fun_pow 2).fun_add (((hasDerivAt_id' _).const_mul (4 * g)).mul_const r)).sqrt (by positivity))).div_const 2).fun_add (hasDerivAt_id' _)
  rw [hder.deriv]
  field_simp
  ring

end ReliefAndRemovalRatesInPolishing
